import Mathlib

/-!
# Spin accumulation and charge current in a metal film on a magnetic insulator

A metal film fills 0 ≤ z ≤ t, with a magnetic insulator at z = 0 and a free face at z = t. An electric field Ef along x drives a charge current, and the spin Hall effect drives a spin current along z with spins along y. The spin accumulation V is the electrochemical potential of up spins minus that of down spins, divided by the carrier charge. Transport is linear and steady, and the spin current density is th·sig·Ef − (sig/2)·dV/dz, so it vanishes where dV/dz = 2·th·Ef.

Here th is the spin Hall angle, lam the spin diffusion length, t the film thickness and sig the conductivity of the metal. G is the real mixing conductance per area of the interface for spins transverse to the magnetisation. jc is the charge current density along x, averaged over the thickness and divided by sig·Ef.
-/

open Real

namespace SpinAccumulationAndChargeCurrentIn

/-- For magnetisation parallel to the spins, the spin accumulation has the slope 2·th·Ef at the interface with the magnet, z = 0. -/
theorem accumulation_slope_at_magnet_parallel (th lam t Ef : ℝ) (hth : 0 < th) (hlam : 0 < lam) (ht : 0 < t) (hEf : 0 < Ef) :
    deriv (fun z ↦ 2 * th * Ef * lam * sinh ((z - t / 2) / lam) / cosh (t / (2 * lam))) 0 = 2 * th * Ef := by
  have hder : HasDerivAt (fun z ↦ 2 * th * Ef * lam * sinh ((z - t / 2) / lam) / cosh (t / (2 * lam))) _ 0 :=
    ((((hasDerivAt_id' _).sub_const (t / 2)).div_const lam).sinh.const_mul (2 * th * Ef * lam)).div_const (cosh (t / (2 * lam)))
  rw [hder.deriv]
  simp only [Real.sinh_eq, Real.cosh_eq, Real.tanh_eq_sinh_div_cosh]
  field_simp
  ring

/-- For magnetisation parallel to the spins, the spin accumulation has the slope 2·th·Ef at the free face, z = t. -/
theorem accumulation_slope_at_free_face_parallel (th lam t Ef : ℝ) (hth : 0 < th) (hlam : 0 < lam) (ht : 0 < t) (hEf : 0 < Ef) :
    deriv (fun z ↦ 2 * th * Ef * lam * sinh ((z - t / 2) / lam) / cosh (t / (2 * lam))) t = 2 * th * Ef := by
  have hder : HasDerivAt (fun z ↦ 2 * th * Ef * lam * sinh ((z - t / 2) / lam) / cosh (t / (2 * lam))) _ t :=
    ((((hasDerivAt_id' _).sub_const (t / 2)).div_const lam).sinh.const_mul (2 * th * Ef * lam)).div_const (cosh (t / (2 * lam)))
  rw [hder.deriv]
  field_simp
  ring

/-- For magnetisation perpendicular to the spins, the spin accumulation has the slope 2·th·Ef at the free face, z = t. -/
theorem accumulation_slope_at_free_face_perpendicular (th lam t sig G Ef : ℝ) (hth : 0 < th) (hlam : 0 < lam) (ht : 0 < t) (hsig : 0 < sig)
    (hG : 0 < G) (hEf : 0 < Ef) :
    deriv (fun z ↦ 2 * th * Ef * lam * sinh ((z - t / 2) / lam) / cosh (t / (2 * lam)) + 2 * th * Ef * lam * (2 * lam * G / sig) * tanh (t / (2 * lam)) / (sinh (t / lam) + 2 * lam * G / sig * cosh (t / lam)) * cosh ((t - z) / lam)) t = 2 * th * Ef := by
  have hder : HasDerivAt (fun z ↦ 2 * th * Ef * lam * sinh ((z - t / 2) / lam) / cosh (t / (2 * lam)) + 2 * th * Ef * lam * (2 * lam * G / sig) * tanh (t / (2 * lam)) / (sinh (t / lam) + 2 * lam * G / sig * cosh (t / lam)) * cosh ((t - z) / lam)) _ t :=
    (((((hasDerivAt_id' _).sub_const (t / 2)).div_const lam).sinh.const_mul (2 * th * Ef * lam)).div_const (cosh (t / (2 * lam)))).fun_add ((((hasDerivAt_id' _).const_sub t).div_const lam).cosh.const_mul (2 * th * Ef * lam * (2 * lam * G / sig) * tanh (t / (2 * lam)) / (sinh (t / lam) + 2 * lam * G / sig * cosh (t / lam))))
  rw [hder.deriv]
  simp only [Real.sinh_eq, Real.cosh_eq, Real.tanh_eq_sinh_div_cosh]
  field_simp
  ring

/-- For magnetisation parallel to the spins, inserting the accumulation at the two faces into the relative mean charge current jc gives 1 + 2·th²·(lam/t)·tanh(t/(2·lam)). -/
theorem mean_charge_current_parallel (th lam t Ef jc : ℝ) (hth : 0 < th) (hlam : 0 < lam) (ht : 0 < t) (hEf : 0 < Ef)
    (ejc : jc = 1 + th * (2 * th * Ef * lam * sinh ((t - t / 2) / lam) / cosh (t / (2 * lam)) - 2 * th * Ef * lam * sinh ((0 - t / 2) / lam) / cosh (t / (2 * lam))) / (2 * t * Ef)) :
    jc = 1 + 2 * th ^ 2 * lam / t * tanh (t / (2 * lam)) := by
  subst ejc
  simp only [Real.sinh_eq, Real.cosh_eq, Real.tanh_eq_sinh_div_cosh]
  field_simp
  ring

end SpinAccumulationAndChargeCurrentIn
